import Mathlib

/-!
# Density of states and doping dependence of the BCS transition temperature in a graphene model

Doped graphene is modelled by two valleys with conical conduction bands ξ = ħv|k| − μ, where v is the velocity, k the wave vector and μ > 0 the chemical potential. A contact attraction V > 0 pairs electrons within the shell |ξ| < W < μ. In mean-field theory with W ≫ k_BT_c, the transition temperature is k_BT_c = (2e^γ/π) W exp(−1/λ), with Euler's constant γ, coupling λ = N₀V and Fermi-level density of states N₀ = μ/(πħ²v²) per spin and area.

In the first theorem, y is the energy μ + ξ above the cone's apex and hv is ħv. In the second, y is the chemical potential μ and gs is V/(πħ²v²), so gs·y = λ; V, W and v are held fixed. Both derivatives are taken with respect to y.
-/

open Real

namespace DensityOfStatesAndDopingDependence

/-- The number of conduction-band states per spin and area below energy y, counting both valleys, is 2π(y/ħv)²/(2π)². Its derivative with respect to y, the density of states, equals y/(πħ²v²). -/
theorem density_of_states_linear_in_energy (y hv : ℝ) (hy : 0 < y) (hhv : 0 < hv) :
    deriv (fun y ↦ 2 * π * (y / hv) ^ 2 / (2 * π) ^ 2) y = y / (π * hv ^ 2) := by
  have hder : HasDerivAt (fun y ↦ 2 * π * (y / hv) ^ 2 / (2 * π) ^ 2) _ y :=
    ((((hasDerivAt_id' _).div_const hv).fun_pow 2).const_mul (2 * π)).div_const ((2 * π) ^ 2)
  rw [hder.deriv]
  grind

/-- With the coupling λ = gs·μ proportional to the chemical potential, the exponential factor exp(−1/λ) of the transition temperature satisfies μ · d ln(exp(−1/λ))/dμ = 1/λ. -/
theorem log_derivative_of_tc_exponential_eq_inverse_coupling (y gs : ℝ) (hy : 0 < y) (hgs : 0 < gs) :
    y * deriv (fun y ↦ log (exp ((-1) / (gs * y)))) y = 1 / (gs * y) := by
  have hder : HasDerivAt (fun y ↦ log (exp ((-1) / (gs * y)))) _ y :=
    ((hasDerivAt_const _ (-1)).fun_div ((hasDerivAt_id' _).const_mul gs) (by positivity)).exp.log (by positivity)
  rw [hder.deriv]
  field_simp
  ring

end DensityOfStatesAndDopingDependence
